import Mathlib

/-!
# Tungsten-to-oxide selectivity in polishing: dependence on pressure and speed

Tungsten and silicon oxide are polished steadily in one slurry; x is pressure times relative speed. In the model, a surface film forms on bare tungsten and is removed by abrasion alone; bare tungsten is neither abraded nor dissolved. kcs is the film formation rate on a fully bare surface and kms·x the abrasion rate of a fully covered one, both counted as metal thickness per time. The oxide removal rate is kds·x (Preston's law). The constants kcs, kms and kds are independent of x.

Balancing formation and abrasion gives the covered fraction kcs/(kcs + kms·x) and the tungsten removal rate kcs·kms·x/(kcs + kms·x). The selectivity, tungsten rate divided by oxide rate, is then (kms/kds)/(1 + kms·x/kcs). gf is a factor multiplying both x and kcs. All these quantities are positive.
-/

open Real

namespace TungstenToOxideSelectivityInPolishing

/-- The tungsten removal rate equals the reciprocal of the sum of 1/kcs and 1/(kms·x), the reciprocal rates of film formation and abrasion. -/
theorem tungsten_rate_series_form (kcs kms x : ℝ) (hkcs : 0 < kcs) (hkms : 0 < kms) (hx : 0 < x) :
    kms * x * kcs / (kcs + kms * x) = 1 / (1 / kcs + 1 / (kms * x)) := by
  field_simp
  ring

/-- The derivative of the selectivity with respect to the pressure–speed product x is −(kms²/(kds·kcs))/(1 + kms·x/kcs)². -/
theorem selectivity_derivative_wrt_pressure_speed_product (kcs kms kds x : ℝ) (hkcs : 0 < kcs) (hkms : 0 < kms) (hkds : 0 < kds) (hx : 0 < x) :
    deriv (fun x ↦ kcs * kms * x / (kcs + kms * x) / (kds * x)) x = (-(kms ^ 2 / (kds * kcs))) / (1 + kms * x / kcs) ^ 2 := by
  have hder : HasDerivAt (fun x ↦ kcs * kms * x / (kcs + kms * x) / (kds * x)) _ x :=
    (((hasDerivAt_id' _).const_mul (kcs * kms)).fun_div (((hasDerivAt_id' _).const_mul kms).const_add kcs) (by positivity)).fun_div ((hasDerivAt_id' _).const_mul kds) (by positivity)
  rw [hder.deriv]
  field_simp
  ring

/-- Multiplying the pressure–speed product x and the film formation rate kcs by the same positive factor gf, with kms and kds fixed, leaves the selectivity unchanged. -/
theorem selectivity_unchanged_by_common_scaling (kcs kms kds x gf : ℝ) (hkcs : 0 < kcs) (hkms : 0 < kms) (hkds : 0 < kds) (hx : 0 < x)
    (hgf : 0 < gf) :
    kms / kds / (1 + kms * gf * x / (gf * kcs)) = kms / kds / (1 + kms * x / kcs) := by
  field_simp

end TungstenToOxideSelectivityInPolishing
